import Mathlib

/-!
# Point-nucleus radial factor of the quadrupole interaction for Dirac electrons

Dirac electrons of zero binding energy move in the unscreened field of a point nucleus of charge Ze. The radial quadrupole integral between two spinors is A₀ = ∫(G₁G₂ + F₁F₂)ρ⁻³dρ over ρ = Zr/a₀ from 0 to ∞ (a₀ is the Bohr radius).

Here z = Zα, with α the fine-structure constant and z² < 15/16; ka and kb are the Dirac quantum numbers κ₁ and κ₂. The large and small components are G = (κ − D)u and F = zu, where D = ρ d/dρ, u is the Bessel function of order 2γ at √(8ρ), and γ = √(κ² − z²). Further, dd = kb² − ka² and tt = γ₁² + γ₂².

With weight ρ⁻³, the integrals of u₁u₂, u₁Du₂, u₂Du₁ and Du₁Du₂ are taken as given: M₂ (defining it), (1 + dd/4)M₂, (1 − dd/4)M₂ and (2 − tt/2 + (8tt − dd² − 16)/12)M₂. The closed form of A₀/M₂ is brk.
-/

open Real

namespace PointNucleusRadialFactorOfThe

/-- With dd = kb² − ka² and tt = ka² + kb² − 2z², the sum of the four contributions to A₀/M₂ equals the closed form brk = ka·kb − ka − kb + (kb − ka)dd/4 − dd²/12 + (ka² + kb² + 4)/6 + 2z²/3. -/
theorem radial_quadrupole_terms_sum_to_closed_form (z ka kb dd brk tt : ℝ) (hz : 0 < z) (edd : dd = kb ^ 2 - ka ^ 2)
    (ebrk : brk = ka * kb - ka - kb + (kb - ka) * dd / 4 - dd ^ 2 / 12 + (ka ^ 2 + kb ^ 2 + 4) / 6 + 2 * z ^ 2 / 3)
    (ett : tt = ka ^ 2 + kb ^ 2 - 2 * z ^ 2) :
    ka * kb + z ^ 2 - ka * (1 + dd / 4) - kb * (1 - dd / 4) + 2 - tt / 2 + (8 * tt - dd ^ 2 - 16) / 12 = brk := by
  subst ett ebrk edd
  ring

/-- For the p₁/₂–p₃/₂ pair, (κ₁, κ₂) = (1, −2), the closed form of A₀/M₂ equals −5/2 + 2z²/3. -/
theorem radial_factor_p_half_p_three_halves (z : ℝ) (hz : 0 < z) :
    1 * (-2) - 1 - (-2) + ((-2) - 1) * ((-2) ^ 2 - 1 ^ 2) / 4 - ((-2) ^ 2 - 1 ^ 2) ^ 2 / 12 + (1 ^ 2 + (-2) ^ 2 + 4) / 6 + 2 * z ^ 2 / 3 = (-5) / 2 + 2 * z ^ 2 / 3 := by
  ring

/-- For the s₁/₂–d₃/₂ pair, (κ₁, κ₂) = (−1, 2), the closed form of A₀/M₂ equals 2z²/3. -/
theorem radial_factor_s_half_d_three_halves (z : ℝ) (hz : 0 < z) :
    (-1) * 2 - (-1) - 2 + (2 - (-1)) * (2 ^ 2 - (-1) ^ 2) / 4 - (2 ^ 2 - (-1) ^ 2) ^ 2 / 12 + ((-1) ^ 2 + 2 ^ 2 + 4) / 6 + 2 * z ^ 2 / 3 = 2 * z ^ 2 / 3 := by
  ring

/-- For the p₃/₂–p₃/₂ pair, (κ₁, κ₂) = (−2, −2), the closed form of A₀/M₂ equals 10 + 2z²/3. -/
theorem radial_factor_p_three_halves_diagonal (z : ℝ) (hz : 0 < z) :
    (-2) * (-2) - (-2) - (-2) + ((-2) - (-2)) * ((-2) ^ 2 - (-2) ^ 2) / 4 - ((-2) ^ 2 - (-2) ^ 2) ^ 2 / 12 + ((-2) ^ 2 + (-2) ^ 2 + 4) / 6 + 2 * z ^ 2 / 3 = 10 + 2 * z ^ 2 / 3 := by
  ring

end PointNucleusRadialFactorOfThe
